import Mathlib

/-!
# Bond sums and lost balance in a two-site s-orbital network

Metal sites with one s orbital each form a hexagonal close-packed arrangement with lattice constants ax (in the layer) and cx (along the c axis) and two sites, A and B, per cell. Each site has six neighbours in its layer, at distance ax, and three each in the layers above and below, at distance √(ax²/3 + cx²/4). The matrix element between neighbours is minus the hopping. The hopping is ti within a layer and on average tb between layers: tb(1 + dl) for bonds from A upwards and tb(1 − dl) for bonds from A downwards. The wavevector k has in-plane components kx, ky and component kz along the c axis. With R the vector from a site to its neighbour, upb and dnb are the sums of (k·R)² over the three upward and the three downward bonds of a site.
-/

open Real

namespace BondSumsAndLostBalanceIn

/-- If the hoppings satisfy the isotropy condition ti/tb = cx²/(2ax²) − 1/3, the sum of hopping times squared bond length over the twelve bonds of a site is 9·tb·cx²/2. -/
theorem bond_sum_of_hopping_times_length_sq (tb ax cx ti : ℝ) (htb : 0 < tb) (hax : 0 < ax) (hcx : 0 < cx)
    (eti : ti = tb * (cx ^ 2 / (2 * ax ^ 2) - 1 / 3)) :
    6 * ti * ax ^ 2 + 6 * tb * (ax ^ 2 / 3 + cx ^ 2 / 4) = 9 * tb * cx ^ 2 / 2 := by
  subst eti
  field_simp
  ring

/-- The three upward bonds and the three downward bonds of a site give the same sum of (k·R)². -/
theorem upward_and_downward_bond_sums_equal (ax cx kx ky kz dnb upb : ℝ) (hax : 0 < ax) (hcx : 0 < cx) (hkx : 0 < kx) (hky : 0 < ky)
    (hkz : 0 < kz)
    (ednb : dnb = (ax * ky / √3 - cx * kz / 2) ^ 2 + (ax * kx / 2 - ax * ky / (2 * √3) - cx * kz / 2) ^ 2 + ((-ax) * kx / 2 - ax * ky / (2 * √3) - cx * kz / 2) ^ 2)
    (eupb : upb = (ax * ky / √3 + cx * kz / 2) ^ 2 + (ax * kx / 2 - ax * ky / (2 * √3) + cx * kz / 2) ^ 2 + ((-ax) * kx / 2 - ax * ky / (2 * √3) + cx * kz / 2) ^ 2) :
    upb = dnb := by
  subst eupb ednb
  ring

/-- Subtracting the second-order energy lowering, with coupling 3·tb·dl·cx·kz and gap 12·tb, from the quadratic plane-wave energy 3·tb·cx²·kz²/4 along the c axis multiplies that energy by 1 − dl². -/
theorem imbalance_reduces_c_axis_quadratic_term (tb cx kz dl : ℝ) (htb : 0 < tb) (hcx : 0 < cx) (hkz : 0 < kz) (hdl : 0 < dl) :
    3 * tb * cx ^ 2 * kz ^ 2 / 4 - (3 * tb * dl * cx * kz) ^ 2 / (12 * tb) = 3 * tb * (1 - dl ^ 2) * cx ^ 2 * kz ^ 2 / 4 := by
  field_simp
  ring

end BondSumsAndLostBalanceIn
